import Mathlib

/-!
# Contact resistance of metal pads and the bias from a gap offset

Metal pads contact a layer of sheet resistance rs and width w. Flow in the layer is one-dimensional and ohmic, the metal is an equipotential, and the contact resistivity is uniform, equal to rs·t², with t the transfer length. Under a pad of length p, at distance x from the edge facing the gap, the layer potential relative to the metal is cosh((p − x)/t)/cosh(p/t), scaled to 1 at that edge; cur is the layer current at x for this potential. Under a semi-infinite pad, a current falling as exp(−x/k) produces the Joule heat rs/(2w)·(k + t²/k) per squared entering current.

Real gaps exceed the assumed ones by the offset d. For long pads, a straight-line fit of resistance against assumed gap then reports the contact resistivity rs·(t + d/2)², which is (1 + d/(2t))² times the true one.
-/

open Real

namespace ContactResistanceOfMetalPadsAnd

/-- The layer current obtained from the potential gradient under a pad of length p is w/(rs·t) · sinh((p − x)/t)/cosh(p/t), for unit potential at the front edge. -/
theorem layer_current_under_pad (x t p rs w cur : ℝ) (hx : 0 < x) (ht : 0 < t) (hp : 0 < p) (hrs : 0 < rs) (hw : 0 < w)
    (ecur : cur = (-(w / rs)) * deriv (fun x ↦ cosh ((p - x) / t) / cosh (p / t)) x) :
    cur = w / (rs * t) * sinh ((p - x) / t) / cosh (p / t) := by
  subst ecur
  have hder : HasDerivAt (fun x ↦ cosh ((p - x) / t) / cosh (p / t)) _ x :=
    (((hasDerivAt_id' _).const_sub p).div_const t).cosh.div_const (cosh (p / t))
  rw [hder.deriv]
  ring

/-- The ratio of potential to layer current at the front edge of the pad is rs·t/(w·tanh(p/t)), provided that this current is not zero. -/
theorem pad_resistance_eq_potential_div_current (t p rs w : ℝ) (ht : 0 < t) (hp : 0 < p) (hrs : 0 < rs) (hw : 0 < w)
    (hne : (-(w / rs)) * deriv (fun x ↦ cosh ((p - x) / t) / cosh (p / t)) 0 ≠ 0) :
    cosh ((p - 0) / t) / cosh (p / t) / ((-(w / rs)) * deriv (fun x ↦ cosh ((p - x) / t) / cosh (p / t)) 0) = rs * t / (w * tanh (p / t)) := by
  have hder : HasDerivAt (fun x ↦ cosh ((p - x) / t) / cosh (p / t)) _ 0 :=
    (((hasDerivAt_id' _).const_sub p).div_const t).cosh.div_const (cosh (p / t))
  rw [hder.deriv]
  simp only [Real.sinh_eq, Real.cosh_eq, Real.tanh_eq_sinh_div_cosh]
  field_simp
  ring

/-- The Joule heat per squared entering current for an exponential profile of decay length k equals rs·t/w plus the excess rs·(k − t)²/(2w·k). -/
theorem joule_heat_eq_matched_heat_add_excess (k t rs w : ℝ) (hk : 0 < k) (ht : 0 < t) (hrs : 0 < rs) (hw : 0 < w) :
    rs / (2 * w) * (k + t ^ 2 / k) = rs * t / w + rs / (2 * w) * (k - t) ^ 2 / k := by
  field_simp
  ring

/-- For a positive offset d, the reported contact resistivity is the true value rs·t² plus a term linear in the offset, rs·t·d, and a term independent of the transfer length, rs·d²/4. -/
theorem apparent_contact_resistivity_expansion (t rs d : ℝ) (ht : 0 < t) (hrs : 0 < rs) (hd : 0 < d) :
    rs * (t + d / 2) ^ 2 = rs * t ^ 2 + rs * t * d + rs * d ^ 2 / 4 := by
  ring

/-- When the offset equals the transfer length, the ratio of reported to true contact resistivity is 9/4. -/
theorem resistivity_ratio_at_offset_eq_transfer_length (t : ℝ) (ht : 0 < t) :
    (1 + t / (2 * t)) ^ 2 = 9 / 4 := by
  field_simp
  ring

/-- When the offset is −4 times the transfer length, the ratio of reported to true contact resistivity is 1. -/
theorem resistivity_ratio_at_offset_eq_neg_four_transfer_lengths (t : ℝ) (ht : 0 < t) :
    (1 + (-4) * t / (2 * t)) ^ 2 = 1 := by
  field_simp
  ring

end ContactResistanceOfMetalPadsAnd
